import Mathlib

/-!
# Feedforward correction of a cubic wafer distortion from a noisy reading

The finished layer on a wafer is displaced along one axis by a coefficient times u³, where u is the position along that axis divided by the wafer radius. Alignment reads this coefficient, a length, with added noise. The scanner shifts the new layer by g times the reading times u³, where g is the gain. With no other overlay errors, the residual coefficient is the true coefficient minus g times the reading.

In the four-wafer model, the coefficient is w or −w and the noise is v or −v, with all four combinations equally likely. In the Gaussian model, coefficient and noise are independent with zero means and standard deviations w and v. There y is the reading and x a possible value of the coefficient, whose probability density at fixed y is proportional to exp(−Q/2), with Q = x²/w² + (y − x)²/v².
-/

open Real

namespace FeedforwardCorrectionOfACubicWafer

/-- The squared residual coefficient, averaged over the four wafers, is the sum of a distortion term (1 − g)²w² and a noise term g²v². -/
theorem mean_square_residual_of_four_wafers (g w v : ℝ) (hg : 0 < g) (hw : 0 < w) (hv : 0 < v) :
    ((w - g * (w + v)) ^ 2 + (w - g * (w - v)) ^ 2 + ((-w) - g * ((-w) + v)) ^ 2 + ((-w) - g * ((-w) - v)) ^ 2) / 4 = (1 - g) ^ 2 * w ^ 2 + g ^ 2 * v ^ 2 := by
  ring

/-- The mean square residual equals (w² + v²) times the squared distance of the gain g from w²/(w² + v²), plus the term w²v²/(w² + v²), which does not depend on g. -/
theorem mean_square_residual_completed_square (g w v : ℝ) (hg : 0 < g) (hw : 0 < w) (hv : 0 < v) :
    (1 - g) ^ 2 * w ^ 2 + g ^ 2 * v ^ 2 = (w ^ 2 + v ^ 2) * (g - w ^ 2 / (w ^ 2 + v ^ 2)) ^ 2 + w ^ 2 * v ^ 2 / (w ^ 2 + v ^ 2) := by
  field_simp
  ring

/-- Q splits into the squared distance of x from w²y/(w² + v²), divided by w²v²/(w² + v²), and a term that depends on the reading y but not on x. -/
theorem gaussian_exponent_completed_square (w v x y : ℝ) (hw : 0 < w) (hv : 0 < v) :
    x ^ 2 / w ^ 2 + (y - x) ^ 2 / v ^ 2 = (x - w ^ 2 * y / (w ^ 2 + v ^ 2)) ^ 2 * (w ^ 2 + v ^ 2) / (w ^ 2 * v ^ 2) + y ^ 2 / (w ^ 2 + v ^ 2) := by
  field_simp
  ring

end FeedforwardCorrectionOfACubicWafer
